import Mathlib

/-!
# Sense-amplifier offset mean and spread from misread counts: error propagation

N sense amplifiers have fixed, independent Gaussian offsets with mean μ and standard deviation σ. Each receives a noiseless input, +gV for data 1 or −gV for data 0, and outputs 1 if this exceeds its offset. With ga = (gV − μ)/σ, gb = (gV + μ)/σ and Q the standard Gaussian upper tail, the probabilities of misreading 1 and 0 are q1 = Q(ga) and q0 = Q(gb). Hence σ = 2·gV/(ga + gb) and μ = gV·(gb − ga)/(ga + gb). No amplifier misreads both values, so the observed misread fractions have variances q1(1 − q1)/N and q0(1 − q0)/N and covariance −q1·q0/N. Errors are propagated to first order. A centred bank has μ = 0, so ga = gb = gV/σ and q1 = q0; gf is the standard Gaussian density at ga. All variables in the theorems are positive.
-/

open Real

namespace SenseAmplifierOffsetMeanAndSpread

/-- The two variances of the misread fractions plus twice their covariance, all multiplied by N, add up to the binomial form p(1 − p) with total misread probability p = q1 + q0. -/
theorem misread_variances_and_covariance_sum_to_binomial_form (q1 q0 : ℝ) (hq1 : 0 < q1) (hq0 : 0 < q0) :
    q1 * (1 - q1) + q0 * (1 - q0) - 2 * q1 * q0 = (q1 + q0) * (1 - q1 - q0) := by
  ring

/-- At fixed gb and gV, the derivative of the inferred offset spread σ = 2·gV/(ga + gb) with respect to ga is −σ/(ga + gb). -/
theorem offset_spread_deriv_wrt_ga (ga gb gV : ℝ) (hga : 0 < ga) (hgb : 0 < gb) (hgV : 0 < gV) :
    deriv (fun ga ↦ 2 * gV / (ga + gb)) ga = (-(2 * gV / (ga + gb))) / (ga + gb) := by
  have hder : HasDerivAt (fun ga ↦ 2 * gV / (ga + gb)) _ ga :=
    (hasDerivAt_const _ (2 * gV)).fun_div ((hasDerivAt_id' _).add_const gb) (by positivity)
  rw [hder.deriv]
  field_simp
  ring

/-- At fixed gb and gV, the derivative of the inferred mean offset μ = gV·(gb − ga)/(ga + gb) with respect to ga is −σ·gb/(ga + gb). -/
theorem mean_offset_deriv_wrt_ga (ga gb gV : ℝ) (hga : 0 < ga) (hgb : 0 < gb) (hgV : 0 < gV) :
    deriv (fun ga ↦ gV * (gb - ga) / (ga + gb)) ga = (-(2 * gV / (ga + gb))) * gb / (ga + gb) := by
  have hder : HasDerivAt (fun ga ↦ gV * (gb - ga) / (ga + gb)) _ ga :=
    (((hasDerivAt_id' _).const_sub gb).const_mul gV).fun_div ((hasDerivAt_id' _).add_const gb) (by positivity)
  rw [hder.deriv]
  field_simp
  ring

/-- At fixed ga and gV, the derivative of the inferred mean offset μ with respect to gb is σ·ga/(ga + gb). -/
theorem mean_offset_deriv_wrt_gb (ga gb gV : ℝ) (hga : 0 < ga) (hgb : 0 < gb) (hgV : 0 < gV) :
    deriv (fun gb ↦ gV * (gb - ga) / (ga + gb)) gb = 2 * gV / (ga + gb) * ga / (ga + gb) := by
  have hder : HasDerivAt (fun gb ↦ gV * (gb - ga) / (ga + gb)) _ gb :=
    (((hasDerivAt_id' _).sub_const ga).const_mul gV).fun_div ((hasDerivAt_id' _).const_add ga) (by positivity)
  rw [hder.deriv]
  field_simp
  ring

/-- For a centred bank, the first-order expression for N times the squared relative counting error of σ, covariance included, simplifies to q1(1 − 2·q1)/(2·ga²·gf²). -/
theorem centred_bank_relative_counting_variance_simplifies (ga q1 gf : ℝ) (hga : 0 < ga) (hq1 : 0 < q1) (hgf : 0 < gf) :
    (2 * q1 * (1 - q1) - 2 * q1 ^ 2) / (gf ^ 2 * (2 * ga) ^ 2) = q1 * (1 - 2 * q1) / (2 * ga ^ 2 * gf ^ 2) := by
  ring

end SenseAmplifierOffsetMeanAndSpread
